import Mathlib

/-!
# Band energies of a triangular lattice at two critical points

A two-dimensional triangular lattice has one orbital per site. The bond vectors a₁ and a₂ enclose 120°, and the hopping amplitudes are −t along a₁, −t along a₂ and −t′ along a₁ + a₂, with t > 0. For wave vector k, let x = k·a₁ and y = k·a₂. The band energy E in units of t is then E/t = −2 cos x − 2 cos y − 2r cos(x + y), where r = t′/t is the ratio of the hopping amplitudes, taken as positive. The theorems evaluate this expression at (x, y) = (π, 0) and (π, π), two of the points where the gradient of E vanishes by the symmetry E(k) = E(−k).
-/

open Real

namespace BandEnergiesOfATriangularLattice

/-- At x = π, y = 0, the band energy in units of t is 2r. -/
theorem band_energy_at_pi_zero (r : ℝ) (hr : 0 < r) :
    (-2) * cos π - 2 * cos 0 - 2 * r * cos (π + 0) = 2 * r := by
  norm_num

/-- At x = y = π, the band energy in units of t is 4 − 2r. -/
theorem band_energy_at_pi_pi (r : ℝ) (hr : 0 < r) :
    (-2) * cos π - 2 * cos π - 2 * r * cos (π + π) = 4 - 2 * r := by
  norm_num

end BandEnergiesOfATriangularLattice
